import Mathlib

/-!
# Oxide precipitates: diffusion current and spread in size

A spherical oxide precipitate of radius a exchanges single oxygen atoms with a crystal in which oxygen is dissolved. Oxygen has diffusivity Dd and concentration Cs at the precipitate surface and Cf far away. At distance rho from the centre, the quasi-steady concentration is taken as Cf + (Cs − Cf)·a/rho.

Near the critical size, the size is counted in oxygen atoms. The mean deviation x from the critical size follows dx/dt = kap·x, where t is time. The thermal width of the barrier is l = √(kT/γ), where −γ is the second derivative of the formation work with respect to the number of atoms, at the critical size. Arrivals and escapes are independent unit steps, each at the rate kap·l². The precipitate starts from a definite size at t = 0, and the variance of its size is l²·(exp(2·kap·t) − 1).
-/

open Real

namespace OxidePrecipitatesDiffusionCurrentAndSpread

/-- For the quasi-steady concentration profile, the inward oxygen current through a sphere of radius rho is 4π·a·Dd·(Cf − Cs), which does not depend on rho. -/
theorem inward_oxygen_current_through_sphere (rho a Cs Cf Dd : ℝ) (hrho : 0 < rho) (ha : 0 < a) (hCs : 0 < Cs) (hCf : 0 < Cf)
    (hDd : 0 < Dd) :
    4 * π * rho ^ 2 * Dd * deriv (fun rho ↦ Cf + (Cs - Cf) * a / rho) rho = 4 * π * a * Dd * (Cf - Cs) := by
  have hder : HasDerivAt (fun rho ↦ Cf + (Cs - Cf) * a / rho) _ rho :=
    ((hasDerivAt_const _ ((Cs - Cf) * a)).fun_div (hasDerivAt_id' _) (by positivity)).const_add Cf
  rw [hder.deriv]
  field_simp
  ring

/-- The variance l²·(exp(2·kap·t) − 1) changes in time at a rate equal to 2·kap times itself plus the constant 2·kap·l². -/
theorem size_variance_satisfies_rate_equation (t l kap : ℝ) (ht : 0 < t) (hl : 0 < l) (hkap : 0 < kap) :
    deriv (fun t ↦ l ^ 2 * (exp (2 * kap * t) - 1)) t = 2 * kap * l ^ 2 * (exp (2 * kap * t) - 1) + 2 * kap * l ^ 2 := by
  have hder : HasDerivAt (fun t ↦ l ^ 2 * (exp (2 * kap * t) - 1)) _ t :=
    (((hasDerivAt_id' _).const_mul (2 * kap)).exp.sub_const 1).const_mul (l ^ 2)
  rw [hder.deriv]
  ring

end OxidePrecipitatesDiffusionCurrentAndSpread
